import Mathlib

/-!
# Algebraic steps of the A² no-go theorem for equilibrium superradiance

Identical emitters couple minimally to one uniform field mode.

In a lossless transmon array, each island is grounded through capacitance cs and a junction of Josephson energy ej, and joined to the resonator through capacitance cg. ua and ub are the time derivatives of the island and resonator fluxes. th is the transmon phase θ, with conjugate n = −i d/dθ; psi is the test function exp(sin θ), dpsi its θ-derivative.

In the normal phase with many emitters, H/ħ is quadratic. Keeping two emitter transitions, vc is the mode's angular frequency, va and vb are the transition angular frequencies, and sga and sgb their collective couplings. sX stands for the field quadrature X = a + a†, sYa and sYb for the transitions' collective quadratures b + b†, and sD is the coefficient D of the A² term DX². Quadratures are treated as real numbers.
-/

open Real

namespace AlgebraicStepsOfTheANo

/-- For positive capacitances and flux velocities, cs·ua² + cg·(ua − ub)², twice the energy of an island's two capacitors, equals (cs + cg)(ua − η·ub)² + η·cs·ub², where η = cg/(cs + cg). -/
theorem island_kinetic_energy_completed_square (cs cg ua ub : ℝ) (hcs : 0 < cs) (hcg : 0 < cg) (hua : 0 < ua) (hub : 0 < ub) :
    cs * ua ^ 2 + cg * (ua - ub) ^ 2 = (cs + cg) * (ua - cg / (cs + cg) * ub) ^ 2 + cg / (cs + cg) * cs * ub ^ 2 := by
  field_simp
  ring

/-- For positive θ and ej, the commutator of d/dθ = i·n with ej·sin θ, applied to the test function exp(sin θ), equals ej·cos θ times that function. -/
theorem commutator_of_phase_derivative_with_josephson_sine_on_test_function (th ej dpsi psi : ℝ) (hth : 0 < th) (hej : 0 < ej)
    (edpsi : dpsi = deriv (fun th ↦ exp (sin th)) th) (epsi : psi = exp (sin th)) :
    deriv (fun th ↦ ej * sin th * exp (sin th)) th - ej * sin th * dpsi = ej * cos th * psi := by
  subst epsi edpsi
  have hder1 : HasDerivAt (fun th ↦ ej * sin th * exp (sin th)) _ th :=
    ((hasDerivAt_id' _).sin.const_mul ej).fun_mul (hasDerivAt_id' _).sin.exp
  have hder2 : HasDerivAt (fun th ↦ exp (sin th)) _ th :=
    (hasDerivAt_id' _).sin.exp
  rw [hder1.deriv, hder2.deriv]
  ring

/-- With all quantities positive, the coordinate terms of H/ħ for the mode and two transitions equal vc·sX²/4, plus (va/4)(sYa + 2·sga·sX/va)² and the like square for the second transition, plus the remainder (sD − sga²/va − sgb²/vb)·sX². -/
theorem two_transition_coordinate_terms_completed_square (vc sD sga sgb va vb sX sYa sYb : ℝ) (hvc : 0 < vc) (hsD : 0 < sD) (hsga : 0 < sga)
    (hsgb : 0 < sgb) (hva : 0 < va) (hvb : 0 < vb) (hsX : 0 < sX) (hsYa : 0 < sYa)
    (hsYb : 0 < sYb) :
    vc * sX ^ 2 / 4 + sD * sX ^ 2 + va * sYa ^ 2 / 4 + vb * sYb ^ 2 / 4 + sga * sX * sYa + sgb * sX * sYb = vc * sX ^ 2 / 4 + va / 4 * (sYa + 2 * sga * sX / va) ^ 2 + vb / 4 * (sYb + 2 * sgb * sX / vb) ^ 2 + (sD - sga ^ 2 / va - sgb ^ 2 / vb) * sX ^ 2 := by
  field_simp
  ring

end AlgebraicStepsOfTheANo
